import Mathlib

/-!
# Sensitivity of the thermal emission rate and decay constant to three trap escape rates

An electron trapped in the nitride of a SONOS memory cell escapes by two independent paths, tunnelling to the channel and thermal emission. In the model, the tunnelling rate falls with the distance x from the tunnel oxide as exp(−2k_N·x), where k_N is the decay constant of the wave function in the nitride, and the thermal emission rate Γ does not depend on x. The total escape rates at three equally spaced distances, in increasing order, are u1, u2 and u3, and w is the spacing between neighbouring distances. The model then gives Γ = (u1·u3 − u2²)/(u1 − 2·u2 + u3) and k_N = ln((u1 − u2)/(u2 − u3))/(2w). The theorems concern partial derivatives of these two expressions with respect to the total rates.
-/

open Real

namespace SensitivityOfTheThermalEmissionRate

/-- The partial derivative of the inferred thermal emission rate Γ with respect to the total rate u1, at the smallest distance from the oxide, is (u2 − u3)²/(u1 − 2·u2 + u3)². -/
theorem deriv_thermal_rate_wrt_first_total_rate (u1 u2 u3 : ℝ) (hu1 : 0 < u1) (hu2 : 0 < u2) (hu3 : 0 < u3) (hne : u1 - 2 * u2 + u3 ≠ 0)
    (hne1 : (u1 - 2 * u2 + u3) ^ 2 ≠ 0) :
    deriv (fun u1 ↦ (u1 * u3 - u2 ^ 2) / (u1 - 2 * u2 + u3)) u1 = (u2 - u3) ^ 2 / (u1 - 2 * u2 + u3) ^ 2 := by
  have hder : HasDerivAt (fun u1 ↦ (u1 * u3 - u2 ^ 2) / (u1 - 2 * u2 + u3)) _ u1 :=
    (((hasDerivAt_id' _).mul_const u3).sub_const (u2 ^ 2)).fun_div (((hasDerivAt_id' _).sub_const (2 * u2)).add_const u3) hne
  rw [hder.deriv]
  ring

/-- The partial derivative of the inferred thermal emission rate Γ with respect to the total rate u2, at the middle distance, is −2(u1 − u2)(u2 − u3)/(u1 − 2·u2 + u3)². -/
theorem deriv_thermal_rate_wrt_second_total_rate (u1 u2 u3 : ℝ) (hu1 : 0 < u1) (hu2 : 0 < u2) (hu3 : 0 < u3) (hne : u1 - 2 * u2 + u3 ≠ 0)
    (hne1 : (u1 - 2 * u2 + u3) ^ 2 ≠ 0) :
    deriv (fun u2 ↦ (u1 * u3 - u2 ^ 2) / (u1 - 2 * u2 + u3)) u2 = (-2) * (u1 - u2) * (u2 - u3) / (u1 - 2 * u2 + u3) ^ 2 := by
  have hder : HasDerivAt (fun u2 ↦ (u1 * u3 - u2 ^ 2) / (u1 - 2 * u2 + u3)) _ u2 :=
    (((hasDerivAt_id' _).fun_pow 2).const_sub (u1 * u3)).fun_div ((((hasDerivAt_id' _).const_mul 2).const_sub u1).add_const u3) hne
  rw [hder.deriv]
  ring

/-- The partial derivative of the inferred thermal emission rate Γ with respect to the total rate u3, at the largest distance from the oxide, is (u1 − u2)²/(u1 − 2·u2 + u3)². -/
theorem deriv_thermal_rate_wrt_third_total_rate (u1 u2 u3 : ℝ) (hu1 : 0 < u1) (hu2 : 0 < u2) (hu3 : 0 < u3) (hne : u1 - 2 * u2 + u3 ≠ 0)
    (hne1 : (u1 - 2 * u2 + u3) ^ 2 ≠ 0) :
    deriv (fun u3 ↦ (u1 * u3 - u2 ^ 2) / (u1 - 2 * u2 + u3)) u3 = (u1 - u2) ^ 2 / (u1 - 2 * u2 + u3) ^ 2 := by
  have hder : HasDerivAt (fun u3 ↦ (u1 * u3 - u2 ^ 2) / (u1 - 2 * u2 + u3)) _ u3 :=
    (((hasDerivAt_id' _).const_mul u1).sub_const (u2 ^ 2)).fun_div ((hasDerivAt_id' _).const_add (u1 - 2 * u2)) hne
  rw [hder.deriv]
  ring

/-- The partial derivative of the inferred decay constant k_N with respect to the total rate u2, at the middle distance, is −(1/(u1 − u2) + 1/(u2 − u3))/(2w). -/
theorem deriv_decay_constant_wrt_second_total_rate (u1 u2 u3 w : ℝ) (hu1 : 0 < u1) (hu2 : 0 < u2) (hu3 : 0 < u3) (hw : 0 < w)
    (hne : u2 - u3 ≠ 0) (hne1 : u1 - u2 ≠ 0) :
    deriv (fun u2 ↦ log ((u1 - u2) / (u2 - u3)) / (2 * w)) u2 = (-(1 / (u1 - u2) + 1 / (u2 - u3))) / (2 * w) := by
  have hder : HasDerivAt (fun u2 ↦ log ((u1 - u2) / (u2 - u3)) / (2 * w)) _ u2 :=
    ((((hasDerivAt_id' _).const_sub u1).fun_div ((hasDerivAt_id' _).sub_const u3) hne).log (by positivity)).div_const (2 * w)
  rw [hder.deriv]
  field_simp
  ring

end SensitivityOfTheThermalEmissionRate
